import Mathlib

/-!
# Oscillator strengths and the Thomas–Reiche–Kuhn sum rule: Gaussian state, hard-wall well and central-field channels

For a confined particle of mass ms, the oscillator strengths (2·ms/hs²)·(energy change)·|coordinate matrix element|² out of any state sum to 1; hs is ħ. In one dimension, Ds is the lowest gap, z the displacement from the mean position, and gs the unnormalized Gaussian ground state saturating the bound variance ≤ hs²/(2·ms·Ds). Between hard walls a distance L apart, zbox is the position matrix element between level 1 and even level k, divided by L, and fbox is that transition's strength. In a central potential, l and mu are the orbital and magnetic quantum numbers. For the channels l′ = l+1 and l−1 respectively, wp and wm are the mu-averaged angular weights, and Fp and Fm the mu-averaged total strengths. A channel's strength is its angular weight times the radial factor 1+l′(l′+1)−l(l+1). The closed forms of these quantities are premises.
-/

open Real

namespace OscillatorStrengthsAndTheThomasReiche

/-- For z > 0, the Gaussian gs = exp(−ms·Ds·z²/(2·hs²)) satisfies −(hs²/ms)·d(gs)/dz = Ds·z·gs. -/
theorem gaussian_satisfies_first_order_saturation_equation (z ms hs Ds gs : ℝ) (hz : 0 < z) (hms : 0 < ms) (hhs : 0 < hs) (hDs : 0 < Ds)
    (egs : gs = exp ((-ms) * Ds * z ^ 2 / (2 * hs ^ 2))) :
    (-hs ^ 2) / ms * deriv (fun z ↦ exp ((-ms) * Ds * z ^ 2 / (2 * hs ^ 2))) z = Ds * z * gs := by
  subst egs
  have hder : HasDerivAt (fun z ↦ exp ((-ms) * Ds * z ^ 2 / (2 * hs ^ 2))) _ z :=
    ((((hasDerivAt_id' _).fun_pow 2).const_mul ((-ms) * Ds)).div_const (2 * hs ^ 2)).exp
  rw [hder.deriv]
  field_simp
  ring

/-- In the hard-wall well, the excitation energy π²(k²−1), in units of hs²/(2·ms·L²), times the square of zbox = −8k/(π²(k²−1)²) equals the strength fbox = 64k²/(π²(k²−1)³). -/
theorem hard_wall_strength_from_matrix_element (k fbox zbox : ℝ) (hk : 0 < k) (hne : π ^ 2 * (k ^ 2 - 1) ^ 3 ≠ 0)
    (hne1 : π ^ 2 * (k ^ 2 - 1) ^ 2 ≠ 0)
    (efbox : fbox = 64 * k ^ 2 / (π ^ 2 * (k ^ 2 - 1) ^ 3))
    (ezbox : zbox = (-8) * k / (π ^ 2 * (k ^ 2 - 1) ^ 2)) :
    π ^ 2 * (k ^ 2 - 1) * zbox ^ 2 = fbox := by
  subst ezbox efbox
  field_simp
  ring

/-- For l > 0, the averaged angular weights wp = (l+1)/(3(2l+1)) and wm = l/(3(2l+1)) add up to 1/3. -/
theorem angular_weights_sum_to_one_third (l wm wp : ℝ) (hl : 0 < l) (ewm : wm = l / (3 * (2 * l + 1)))
    (ewp : wp = (l + 1) / (3 * (2 * l + 1))) :
    wp + wm = 1 / 3 := by
  subst ewp ewm
  field_simp
  ring

/-- For l > 0, the weight wp times the radial factor 1 + (l+1)(l+2) − l(l+1) of the channel l → l+1 equals Fp = (l+1)(2l+3)/(3(2l+1)). -/
theorem raising_channel_weight_times_radial_factor (l Fp wp : ℝ) (hl : 0 < l) (eFp : Fp = (l + 1) * (2 * l + 3) / (3 * (2 * l + 1)))
    (ewp : wp = (l + 1) / (3 * (2 * l + 1))) :
    wp * (1 + (l + 1) * (l + 2) - l * (l + 1)) = Fp := by
  subst ewp eFp
  ring

/-- For l > 0, the weight wm times the radial factor 1 + (l−1)l − l(l+1) of the channel l → l−1 equals Fm = −l(2l−1)/(3(2l+1)). -/
theorem lowering_channel_weight_times_radial_factor (l Fm wm : ℝ) (hl : 0 < l) (eFm : Fm = (-l) * (2 * l - 1) / (3 * (2 * l + 1)))
    (ewm : wm = l / (3 * (2 * l + 1))) :
    wm * (1 + (l - 1) * l - l * (l + 1)) = Fm := by
  subst ewm eFm
  ring

/-- For l > 0, the averaged channel strengths Fp = (l+1)(2l+3)/(3(2l+1)) and Fm = −l(2l−1)/(3(2l+1)) add up to 1. -/
theorem channel_strengths_sum_to_one (l Fm Fp : ℝ) (hl : 0 < l) (eFm : Fm = (-l) * (2 * l - 1) / (3 * (2 * l + 1)))
    (eFp : Fp = (l + 1) * (2 * l + 3) / (3 * (2 * l + 1))) :
    Fp + Fm = 1 := by
  subst eFp eFm
  field_simp
  ring

/-- For l > 0 and mu > 0, the radial factor 2l+3 of the channel l → l+1 times its unaveraged angular weight ((l+1)²−mu²)/(4(l+1)²−1) equals ((l+1)²−mu²)/(2l+1). -/
theorem raising_channel_strength_at_fixed_mu (l mu : ℝ) (hl : 0 < l) (hmu : 0 < mu) (hne : 4 * (l + 1) ^ 2 - 1 ≠ 0) :
    (2 * l + 3) * ((l + 1) ^ 2 - mu ^ 2) / (4 * (l + 1) ^ 2 - 1) = ((l + 1) ^ 2 - mu ^ 2) / (2 * l + 1) := by
  grind

/-- For l > 0, mu > 0 and 4l² ≠ 1, the radial factor −(2l−1) of the channel l → l−1 times its unaveraged angular weight (l²−mu²)/(4l²−1) equals −(l²−mu²)/(2l+1). -/
theorem lowering_channel_strength_at_fixed_mu (l mu : ℝ) (hl : 0 < l) (hmu : 0 < mu) (hne : 4 * l ^ 2 - 1 ≠ 0) :
    (-(2 * l - 1)) * (l ^ 2 - mu ^ 2) / (4 * l ^ 2 - 1) = (-(l ^ 2 - mu ^ 2)) / (2 * l + 1) := by
  grind

end OscillatorStrengthsAndTheThomasReiche
